import Mathlib

/-!
# Lagrangian energy derivatives: a scalar example and a two-site MP2 bond

A Lagrangian adds to an energy its parameter conditions times multipliers. A scalar example has parameter x, perturbation strength g, energy x², condition x² − g = 0 and multiplier zz.

A model polar bond has two electrons in orthonormal site orbitals A and B, with site energies +v/2 and −v/2, hopping element −b and on-site repulsion w. The occupied orbital is cos α·A + sin α·B with α = π/4 + th/2; cs = cos th and sn = sin th. The Hartree–Fock condition is con1 = 0. Kx is the occupied–virtual exchange integral, Dsol the virtual minus occupied orbital energy at the Hartree–Fock solution, and tsol the MP2 doubles amplitude solving Kx + 2·tsol·Dsol = 0. The expressions for the Hartree–Fock energy, Kx and Dsol are taken as given.
-/

open Real

namespace LagrangianEnergyDerivativesAScalarExample

/-- In the scalar example, the energy (√g)² along the branch x = √g has derivative 1 with respect to g for g > 0. -/
theorem energy_slope_on_sqrt_branch_eq_one (g : ℝ) (hg : 0 < g) :
    deriv (fun g ↦ (√g) ^ 2) g = 1 := by
  have hder : HasDerivAt (fun g ↦ (√g) ^ 2) _ g :=
    ((hasDerivAt_id' _).sqrt (by positivity)).fun_pow 2
  rw [hder.deriv]
  field_simp
  ring

/-- At fixed x and zz, the Lagrangian x² + zz·(x² − g) has derivative −zz with respect to g for g > 0. -/
theorem lagrangian_perturbation_derivative_eq_neg_multiplier (g x zz : ℝ) (hg : 0 < g) :
    deriv (fun g ↦ x ^ 2 + zz * (x ^ 2 - g)) g = -zz := by
  have hder : HasDerivAt (fun g ↦ x ^ 2 + zz * (x ^ 2 - g)) _ g :=
    (((hasDerivAt_id' _).const_sub (x ^ 2)).const_mul zz).const_add (x ^ 2)
  rw [hder.deriv]
  ring

/-- For positive th, v, b and w, the derivative of the Hartree–Fock energy −2b·cos th − v·sin th + w·(1 + sin² th)/2 with respect to th is con1 = 2b·sn − v·cs + w·sn·cs. -/
theorem hartree_fock_energy_angle_derivative (th v b w cs sn con1 : ℝ) (hth : 0 < th) (hv : 0 < v) (hb : 0 < b) (hw : 0 < w)
    (ecs : cs = cos th) (esn : sn = sin th)
    (econ1 : con1 = 2 * b * sn - v * cs + w * sn * cs) :
    deriv (fun th ↦ (-2) * b * cos th - v * sin th + w * (1 + (sin th) ^ 2) / 2) th = con1 := by
  subst econ1 esn ecs
  have hder : HasDerivAt (fun th ↦ (-2) * b * cos th - v * sin th + w * (1 + (sin th) ^ 2) / 2) _ th :=
    (((hasDerivAt_id' _).cos.const_mul ((-2) * b)).fun_sub ((hasDerivAt_id' _).sin.const_mul v)).fun_add (((((hasDerivAt_id' _).sin.fun_pow 2).const_add 1).const_mul w).div_const 2)
  rw [hder.deriv]
  ring

/-- For positive th, b and w and nonzero cs, with Kx = w·cs²/2 and the orbital gap Dsol = 2b/cs, the doubles amplitude tsol = −Kx/(2·Dsol) equals −Kx·cs/(4b). -/
theorem doubles_amplitude_closed_form (th b w cs Kx Dsol tsol : ℝ) (hth : 0 < th) (hb : 0 < b) (hw : 0 < w) (hne : cs ≠ 0)
    (hne1 : 2 * Dsol ≠ 0) (ecs : cs = cos th) (eKx : Kx = w * cs ^ 2 / 2)
    (eDsol : Dsol = 2 * b / cs) (etsol : tsol = (-Kx) / (2 * Dsol)) :
    tsol = (-Kx) * cs / (4 * b) := by
  subst etsol eDsol eKx ecs
  field_simp
  ring

end LagrangianEnergyDerivativesAScalarExample
